import Mathlib

/-!
# Edge Green function of the Qi-Wu-Zhang Chern insulator on a half plane

Non-interacting electrons on a square-lattice half plane, with an unmodified first row, follow the Qi-Wu-Zhang Hamiltonian sin(kx)σx + sin(ky)σy + (u+cos(kx)+cos(ky))σz, in units of the hopping. At fixed wave number kx along the edge and energy z, put s = sin(kx), m = u+cos(kx) and w = z²−s².

Let γ be the diagonal element of the first-row Green function g(z) in the orbital state with σx = −1. Deleting the first row reproduces the half plane, so X = (z+s)γ obeys X²−(w+1−m²)X+w = 0, and the determinant of g⁻¹ is D = w−X−m².

In the theorems m and w are real. Rs is the non-negative square root of the quadratic's discriminant (zero if that is negative). Xs and Ds are the closed forms for X and D built with Rs, which is the physical branch for w ≥ (1+|m|)².
-/

open Real

namespace EdgeGreenFunctionOfTheQi

/-- The discriminant (w+1−m²)² − 4w of the quadratic for X equals the product of w − (1+m)² and w − (1−m)². -/
theorem discriminant_factorises (m w : ℝ) :
    (w + 1 - m ^ 2) ^ 2 - 4 * w = (w - (1 + m) ^ 2) * (w - (1 - m) ^ 2) := by
  ring

/-- The closed forms Ds = (w−1−m²+Rs)/2 and Xs = (w+1−m²−Rs)/2 satisfy Ds = w − Xs − m², the relation between X and the determinant of the inverse first-row Green function. -/
theorem closed_forms_satisfy_determinant_relation (m w Rs Ds Xs : ℝ) (eRs : Rs = √((w + 1 - m ^ 2) ^ 2 - 4 * w))
    (eDs : Ds = (w - 1 - m ^ 2 + Rs) / 2) (eXs : Xs = (w + 1 - m ^ 2 - Rs) / 2) :
    Ds = w - Xs - m ^ 2 := by
  subst eXs eDs eRs
  ring

end EdgeGreenFunctionOfTheQi
